import Mathlib

/-!
# Pairing in a degenerate shell: seniority energies and the error of BCS

Nq electrons occupy a degenerate shell of Om pair levels, with pairing Hamiltonian H = −gS₊S₋, g > 0. The total quasispin is S = (Om − sq)/2, where sq is the seniority, and Sz = (Nq − Om)/2. In units of g, Es is the energy at seniority sq, cs its height above seniority zero, e0 the ground-state energy of nq pairs, and d0 the BCS energy minus e0. The BCS state has level-independent amplitudes u, v and mean pair number nq; its energy is taken as given. r0 is the relative BCS error, x = nq/Om the filling, and f2 = u²v². When the levels are split by energies εₘ summing to zero, e2 and eb2 are the second-order shifts of the exact and reoptimized BCS energies, in units of Σεₘ²/g, also taken as given. All variables are real.
-/

open Real

namespace PairingInADegenerateShellSeniority

/-- With S = (Om − sq)/2 and Sz = (Nq − Om)/2 at positive seniority sq, the quasispin expression −[S(S + 1) − Sz(Sz − 1)] equals the seniority formula Es = −(Nq − sq)(2Om − Nq − sq + 2)/4. -/
theorem quasispin_energy_in_terms_of_seniority (Nq sq Om Es : ℝ) (hNq : 0 < Nq) (hsq : 0 < sq) (hOm : 0 < Om)
    (eEs : Es = (-(Nq - sq)) * (2 * Om - Nq - sq + 2) / 4) :
    -((Om - sq) / 2 * ((Om - sq) / 2 + 1) - (Nq - Om) / 2 * ((Nq - Om) / 2 - 1)) = Es := by
  subst eEs
  ring

/-- For 2nq electrons and seniority zero, the seniority formula gives e0 = −nq(Om − nq + 1). -/
theorem energy_at_seniority_zero (Om nq e0 : ℝ) (hOm : 0 < Om) (hnq : 0 < nq) (ee0 : e0 = (-nq) * (Om - nq + 1)) :
    (-(2 * nq - 0)) * (2 * Om - 2 * nq - 0 + 2) / 4 = e0 := by
  subst ee0
  ring

/-- At fixed electron number, raising a positive seniority sq by 2 changes the energy given by the seniority formula by Om − sq, in units of g. -/
theorem cost_of_raising_seniority_by_two (Nq sq Om Es : ℝ) (hNq : 0 < Nq) (hsq : 0 < sq) (hOm : 0 < Om)
    (eEs : Es = (-(Nq - sq)) * (2 * Om - Nq - sq + 2) / 4) :
    (-(Nq - (sq + 2))) * (2 * Om - Nq - (sq + 2) + 2) / 4 - Es = Om - sq := by
  subst eEs
  ring

/-- The BCS energy −[(N/2)(Om − N/2) + N²/(4Om)] at N = 2nq, minus the ground-state energy e0, equals d0 = nq(Om − nq)/Om, in units of g. -/
theorem bcs_absolute_error (Om nq d0 e0 : ℝ) (hOm : 0 < Om) (hnq : 0 < nq) (ed0 : d0 = nq * (Om - nq) / Om)
    (ee0 : e0 = (-nq) * (Om - nq + 1)) :
    (-(2 * nq / 2 * (Om - 2 * nq / 2) + (2 * nq) ^ 2 / (4 * Om))) - e0 = d0 := by
  subst ee0 ed0
  field_simp
  ring

/-- For nonzero e0, the BCS error d0 divided by the binding energy −e0 equals r0 = (Om − nq)/[Om(Om − nq + 1)]. -/
theorem bcs_relative_error (Om nq d0 e0 r0 : ℝ) (hOm : 0 < Om) (hnq : 0 < nq) (hne : Om * (Om - nq + 1) ≠ 0)
    (hne1 : e0 ≠ 0) (ed0 : d0 = nq * (Om - nq) / Om) (ee0 : e0 = (-nq) * (Om - nq + 1))
    (er0 : r0 = (Om - nq) / (Om * (Om - nq + 1))) :
    (-d0) / e0 = r0 := by
  subst er0 ee0 ed0
  field_simp

/-- Going from nq to nq + 1 pairs changes the seniority-zero energy by −(Om − 2nq), in units of g. -/
theorem energy_change_on_adding_a_pair (Om nq e0 : ℝ) (hOm : 0 < Om) (hnq : 0 < nq) (ee0 : e0 = (-nq) * (Om - nq + 1)) :
    (-(nq + 1)) * (Om - (nq + 1) + 1) - e0 = -(Om - 2 * nq) := by
  subst ee0
  ring

/-- For 2nq + 1 electrons and seniority one, the seniority formula gives the energy −nq(Om − nq), in units of g. -/
theorem odd_electron_energy_at_seniority_one (Om nq : ℝ) (hOm : 0 < Om) (hnq : 0 < nq) :
    (-(2 * nq + 1 - 1)) * (2 * Om - (2 * nq + 1) - 1 + 2) / 4 = (-nq) * (Om - nq) := by
  ring

/-- The seniority-one energy of 2nq + 1 electrons lies above the mean of the seniority-zero energies of nq and nq + 1 pairs by Om/2, in units of g, independently of nq. -/
theorem odd_even_staggering (Om nq e0 : ℝ) (hOm : 0 < Om) (hnq : 0 < nq) (ee0 : e0 = (-nq) * (Om - nq + 1)) :
    (-nq) * (Om - nq) - (e0 + (-(nq + 1)) * (Om - (nq + 1) + 1)) / 2 = Om / 2 := by
  subst ee0
  ring

/-- For Om·x pairs, the seniority-zero energy divided by the number of levels Om equals −x[Om(1 − x) + 1], in units of g. -/
theorem ground_energy_per_level_in_terms_of_filling (Om x : ℝ) (hOm : 0 < Om) (hx : 0 < x) :
    (-(Om * x)) * (Om - Om * x + 1) / Om = (-x) * (Om * (1 - x) + 1) := by
  field_simp

/-- The energy at positive seniority sq exceeds the value of the seniority formula at seniority zero and the same electron number by cs = sq(2Om − sq + 2)/4, in units of g, independently of Nq. -/
theorem energy_above_seniority_zero (Nq sq Om Es cs : ℝ) (hNq : 0 < Nq) (hsq : 0 < sq) (hOm : 0 < Om)
    (eEs : Es = (-(Nq - sq)) * (2 * Om - Nq - sq + 2) / 4)
    (ecs : cs = sq * (2 * Om - sq + 2) / 4) :
    Es - (-(Nq - 0)) * (2 * Om - Nq - 0 + 2) / 4 = cs := by
  subst ecs eEs
  ring

/-- The second-order shifts under level splitting, eb2 = −4f2/(Om − 4f2) for BCS and e2 = −4f2/(Om − 1) for the exact ground state, have the ratio eb2/e2 = (Om − 1)/(Om − 4f2), provided e2 and the denominators are nonzero. -/
theorem ratio_of_bcs_to_exact_second_order_shift (Om nq f2 e2 eb2 : ℝ) (hOm : 0 < Om) (hnq : 0 < nq) (hne : Om - 1 ≠ 0)
    (hne1 : Om - 4 * f2 ≠ 0) (hne2 : e2 ≠ 0) (ef2 : f2 = nq * (Om - nq) / Om ^ 2)
    (ee2 : e2 = (-4) * f2 / (Om - 1)) (eeb2 : eb2 = (-4) * f2 / (Om - 4 * f2)) :
    eb2 / e2 = (Om - 1) / (Om - 4 * f2) := by
  subst eeb2 ee2 ef2
  grind

end PairingInADegenerateShellSeniority
